import Mathlib

/-!
# Channel noise of a transistor behind a photodiode

A photodiode, modelled as a signal current source in parallel with a capacitance cd, drives the gate of a field-effect transistor with grounded source and gate capacitance cg. Gate resistance, gate leakage and gate-drain capacitance are neglected. The transistor has the transconductance gₘ = ot·cg, where ot is its transit frequency as an angular frequency, the same for every gate width. Its channel adds a noise current to the drain with the one-sided spectral density 4·kt·ga·gₘ, where kt is the Boltzmann constant times the device temperature and ga is the dimensionless noise factor. Referred to the photocurrent at the angular frequency om, this noise has the spectral density Sf = 4·kt·ga·om²·(cd + cg)²/(ot·cg).
-/

open Real

namespace ChannelNoiseOfATransistorBehind

/-- The channel noise density referred to the photocurrent is 16·kt·ga·om²·cd/ot times the mismatch factor 1 + (cg − cd)²/(4·cd·cg). -/
theorem noise_density_eq_matched_value_times_mismatch_factor (om cd cg ot kt ga Sf : ℝ) (hom : 0 < om) (hcd : 0 < cd) (hcg : 0 < cg) (hot : 0 < ot)
    (hkt : 0 < kt) (hga : 0 < ga)
    (eSf : Sf = 4 * kt * ga * om ^ 2 * (cd + cg) ^ 2 / (ot * cg)) :
    Sf = 16 * kt * ga * om ^ 2 * cd / ot * (1 + (cg - cd) ^ 2 / (4 * cd * cg)) := by
  subst eSf
  field_simp
  ring

/-- At fixed transit frequency, the derivative of the referred noise density with respect to the gate capacitance is zero where the gate capacitance equals the diode capacitance. -/
theorem noise_density_deriv_zero_at_equal_capacitances (om cd ot kt ga : ℝ) (hom : 0 < om) (hcd : 0 < cd) (hot : 0 < ot) (hkt : 0 < kt)
    (hga : 0 < ga) :
    deriv (fun cg ↦ 4 * kt * ga * om ^ 2 * (cd + cg) ^ 2 / (ot * cg)) cd = 0 := by
  have hder : HasDerivAt (fun cg ↦ 4 * kt * ga * om ^ 2 * (cd + cg) ^ 2 / (ot * cg)) _ cd :=
    ((((hasDerivAt_id' _).const_add cd).fun_pow 2).const_mul (4 * kt * ga * om ^ 2)).fun_div ((hasDerivAt_id' _).const_mul ot) (by positivity)
  rw [hder.deriv]
  ring

/-- When the gate capacitance equals the diode capacitance, the referred noise density is 16·kt·ga·om²·cd/ot. -/
theorem noise_density_at_equal_capacitances (om cd ot kt ga : ℝ) (hom : 0 < om) (hcd : 0 < cd) (hot : 0 < ot) (hkt : 0 < kt)
    (hga : 0 < ga) :
    4 * kt * ga * om ^ 2 * (cd + cd) ^ 2 / (ot * cd) = 16 * kt * ga * om ^ 2 * cd / ot := by
  field_simp
  ring

/-- If the diode capacitance initially equals the gate capacitance and is then halved with the transistor unchanged, the referred noise density becomes 9/16 of its former value. -/
theorem noise_ratio_after_halving_matched_diode_capacitance (om cg ot kt ga : ℝ) (hom : 0 < om) (hcg : 0 < cg) (hot : 0 < ot) (hkt : 0 < kt)
    (hga : 0 < ga) :
    4 * kt * ga * om ^ 2 * (cg / 2 + cg) ^ 2 / (ot * cg) / (4 * kt * ga * om ^ 2 * (cg + cg) ^ 2 / (ot * cg)) = 9 / 16 := by
  field_simp
  ring

end ChannelNoiseOfATransistorBehind
